# Energies of three exchange-coupled spins 1/2 in the M = 1/2 sector

## Can the quartet and doublet energies be derived and machine-checked?

Three unpaired electrons sit on three centres, one on each, and every pair is coupled by exchange. With two spins up and one down there are three product states, on which I take

$$H=-(K_{12}P_{12}+K_{13}P_{13}+K_{23}P_{23}),$$

where $P_{ij}$ swaps two spins and the $K_{ij}$ are real. I have seen it stated that $H$ commutes with $S^2$, that the quartet lies at $-(K_{12}+K_{13}+K_{23})$, and that the doublets lie at $\pm\Delta$ with

$$\Delta=\sqrt{\tfrac12\left[(K_{12}-K_{13})^2+(K_{12}-K_{23})^2+(K_{13}-K_{23})^2\right]}.$$

I would like to see every step, and a version that a proof assistant has checked. In particular, do both signs really occur for all couplings?

## The doublet energies satisfy $E^2=\Delta^2$, and both signs occur

### From amplitudes to energies

Let $v_0,v_1,v_2$ be the amplitudes for the down spin on the first, second and third centre. A swap moves the down spin, so

$$\begin{aligned}
(Hv)_0&=-(K_{12}v_1+K_{13}v_2+K_{23}v_0),\\
(Hv)_1&=-(K_{12}v_0+K_{13}v_1+K_{23}v_2),\\
(Hv)_2&=-(K_{12}v_2+K_{13}v_0+K_{23}v_1).
\end{aligned}$$

In units of $\hbar$, $S_+$ sends each product to the all-up state, and $S_-$ sends that state to the sum of the three products. With $M=1/2$ and $s=v_0+v_1+v_2$, the identity $S^2=S_-S_++M(M+1)$ gives

$$(S^2v)_a=s+\tfrac34v_a .$$

Write $K=K_{12}+K_{13}+K_{23}$. The amplitudes of $Hv$ sum to $-Ks$, and $H$ multiplies $(1,1,1)$ by $-K$. Hence $S^2Hv$ and $HS^2v$ both have components $-Ks+\tfrac34(Hv)_a$, and the operators commute.

For $S=3/2$ the condition $s+\tfrac34v_a=\tfrac{15}4v_a$ means $v_a=s/3$, so the amplitudes are equal. The normalised state is $(1,1,1)/\sqrt3$, with energy $-K$. For $S=1/2$ the condition is $s=0$.

Now square $H$. Each $P_{ij}^2$ is 1. For two different swaps, $PP'+P'P$ is the sum of the two cyclic permutations, which sends $v_a$ to $s-v_a$, that is, to $-v_a$ on a doublet. Therefore, on doublets,

$$H^2=K_{12}^2+K_{13}^2+K_{23}^2-K_{12}K_{13}-K_{12}K_{23}-K_{13}K_{23}=\Delta^2 ,$$

and every doublet energy satisfies $E^2=\Delta^2$.

Conversely, let $E=\Delta$ or $E=-\Delta$, and let $w$ be a doublet. Then

$$H(H+E)w=(E^2+EH)w=E(H+E)w,$$

so $(H+E)w$ is a doublet eigenvector unless it vanishes. Suppose it vanishes for both $(1,-1,0)$ and $(0,1,-1)$. Component 0 of the first equation reads $K_{12}-K_{23}+E=0$, and component 2 of the second reads $K_{12}-K_{23}-E=0$. So $E=0$, and $H$ annihilates $(1,-1,0)$, which is then itself the required eigenvector; its normalised form is $(1,-1,0)/\sqrt2$.

As a limiting case, keep only $K_{12}$. Then $\Delta=|K_{12}|$: one doublet joins the quartet at $-K_{12}$, with the coupled pair in its triplet, and the other lies at $+K_{12}$, with the pair in its singlet.

### What the Lean statements say about the spins

A state is a function `Fin 3 → ℂ`. Lean counts sites from 0, so `K12` multiplies `swapOp 0 1`. The couplings are real numbers of either sign, and a positive one favours the symmetric, parallel arrangement of its pair. They are given parameters, not computed from orbitals.

`raising` is the $1\times3$ matrix of $S_+$, and `spinSq` is built from it by the ladder identity. `IsLevel K12 K13 K23 S E` says that some nonzero vector has $S^2$ value $S(S+1)$ and energy $E$. Here $E$ may be any complex number, so its reality is a conclusion.

The theorem `three_spin_levels` characterises the energies for $S=3/2$ and $S=1/2$ by "if and only if". It identifies values and does not count multiplicities. The number `splitting` is $\Delta$, half the gap between the doublets; `splitting_eq_zero_iff` says that it vanishes exactly when all three couplings are equal.

The file works in the $M=1/2$ sector throughout; it does not construct the full eight-dimensional spin space or treat the other values of $M$. Within this spin-only model with one electron per centre, the result puts the doublets $2\Delta$ apart, at energies $K\pm\Delta$ relative to the quartet.

```lean
import Mathlib

open Matrix

namespace ThreeSpinExchange

noncomputable section

/-- The swap of spins `i` and `j` on the three M = 1/2 products; basis state `k` has its
single down spin on site `k`. -/
def swapOp (i j : Fin 3) : Matrix (Fin 3) (Fin 3) ℂ :=
  Matrix.of fun a b => if Equiv.swap i j a = b then 1 else 0

/-- The exchange Hamiltonian `-(K12 P12 + K13 P13 + K23 P23)` in the M = 1/2 sector. -/
def hamiltonian (K12 K13 K23 : ℝ) : Matrix (Fin 3) (Fin 3) ℂ :=
  -((K12 : ℂ) • swapOp 0 1 + (K13 : ℂ) • swapOp 0 2 + (K23 : ℂ) • swapOp 1 2)

/-- The raising operator from the M = 1/2 sector to the all-up state, in units of ħ:
flipping the one down spin of any product gives the all-up state. -/
def raising : Matrix (Fin 1) (Fin 3) ℂ := Matrix.of fun _ _ => 1

/-- The total spin `S² = S₋ S₊ + M (M + 1)` in the sector M = 1/2, in units of ħ². -/
def spinSq : Matrix (Fin 3) (Fin 3) ℂ :=
  raisingᴴ * raising + ((1 / 2 : ℂ) * (1 / 2 + 1)) • (1 : Matrix (Fin 3) (Fin 3) ℂ)

/-- `E` is an energy of total spin `S`: some nonzero state has `S²` equal to `S (S + 1)`
and energy `E`. -/
def IsLevel (K12 K13 K23 : ℝ) (S E : ℂ) : Prop :=
  ∃ v : Fin 3 → ℂ, v ≠ 0 ∧ spinSq *ᵥ v = (S * (S + 1)) • v ∧
    hamiltonian K12 K13 K23 *ᵥ v = E • v

/-- The root of half the sum of squared differences of the three couplings. -/
def splitting (K12 K13 K23 : ℝ) : ℝ :=
  √(((K12 - K13) ^ 2 + (K12 - K23) ^ 2 + (K13 - K23) ^ 2) / 2)

/-- Two states of the sector are equal when their three amplitudes agree. -/
theorem state_ext {u w : Fin 3 → ℂ} (h0 : u 0 = w 0) (h1 : u 1 = w 1) (h2 : u 2 = w 2) :
    u = w := by
  ext a
  fin_cases a
  exacts [h0, h1, h2]

/-- The action of the exchange Hamiltonian on the three amplitudes. -/
theorem hamiltonian_mulVec (K12 K13 K23 : ℝ) (v : Fin 3 → ℂ) :
    (hamiltonian K12 K13 K23 *ᵥ v) 0 = -(K12 * v 1 + K13 * v 2 + K23 * v 0) ∧
    (hamiltonian K12 K13 K23 *ᵥ v) 1 = -(K12 * v 0 + K13 * v 1 + K23 * v 2) ∧
    (hamiltonian K12 K13 K23 *ᵥ v) 2 = -(K12 * v 2 + K13 * v 0 + K23 * v 1) := by
  have hP (i j a : Fin 3) : (swapOp i j *ᵥ v) a = v (Equiv.swap i j a) := by
    simp [swapOp, Matrix.mulVec, dotProduct]
  -- each swap leaves the third site alone
  have h1 : Equiv.swap (0 : Fin 3) 1 2 = 2 := by decide
  have h2 : Equiv.swap (0 : Fin 3) 2 1 = 1 := by decide
  have h3 : Equiv.swap (1 : Fin 3) 2 0 = 0 := by decide
  refine ⟨?_, ?_, ?_⟩ <;>
    simp only [hamiltonian, Matrix.neg_mulVec, Matrix.add_mulVec, Matrix.smul_mulVec,
      Pi.neg_apply, Pi.add_apply, Pi.smul_apply, smul_eq_mul, hP,
      Equiv.swap_apply_left, Equiv.swap_apply_right, h1, h2, h3]

/-- `S²` multiplies each amplitude by 3/4 and adds the sum of all three amplitudes. -/
theorem spinSq_mulVec (v : Fin 3 → ℂ) (a : Fin 3) :
    (spinSq *ᵥ v) a = v 0 + v 1 + v 2 + 3 / 4 * v a := by
  have h1 : raising *ᵥ v = fun _ => v 0 + v 1 + v 2 := by
    ext b
    simp [raising, Matrix.mulVec, dotProduct, Fin.sum_univ_three]
  have h2 (s : ℂ) : (raisingᴴ *ᵥ fun _ => s) a = s := by
    simp [raising, Matrix.mulVec, dotProduct]
  rw [spinSq, Matrix.add_mulVec, Matrix.smul_mulVec, Matrix.one_mulVec,
    ← Matrix.mulVec_mulVec, h1, Pi.add_apply, h2, Pi.smul_apply, smul_eq_mul]
  ring

/-- The exchange Hamiltonian commutes with the total spin. -/
theorem spinSq_commute (K12 K13 K23 : ℝ) :
    spinSq * hamiltonian K12 K13 K23 = hamiltonian K12 K13 K23 * spinSq := by
  apply Matrix.toLin'.injective
  apply LinearMap.ext
  intro v
  rw [Matrix.toLin'_apply, Matrix.toLin'_apply, ← Matrix.mulVec_mulVec,
    ← Matrix.mulVec_mulVec]
  apply state_ext <;> simp only [spinSq_mulVec, hamiltonian_mulVec] <;> ring

/-- A state has the `S²` value of S = 3/2 exactly when its three amplitudes are equal. -/
theorem quartet_iff (v : Fin 3 → ℂ) :
    spinSq *ᵥ v = ((3 / 2 : ℂ) * (3 / 2 + 1)) • v ↔ v 0 = v 1 ∧ v 1 = v 2 := by
  constructor
  · intro h
    have h' (a : Fin 3) := congrFun h a
    simp only [spinSq_mulVec, Pi.smul_apply, smul_eq_mul] at h'
    exact ⟨by linear_combination (h' 1 - h' 0) / 3, by linear_combination (h' 2 - h' 1) / 3⟩
  · rintro ⟨h1, h2⟩
    apply state_ext <;> simp only [spinSq_mulVec, Pi.smul_apply, smul_eq_mul]
    · linear_combination -2 * h1 - h2
    · linear_combination h1 - h2
    · linear_combination h1 + 2 * h2

/-- A state has the `S²` value of S = 1/2 exactly when its amplitudes sum to zero. -/
theorem doublet_iff (v : Fin 3 → ℂ) :
    spinSq *ᵥ v = ((1 / 2 : ℂ) * (1 / 2 + 1)) • v ↔ v 0 + v 1 + v 2 = 0 := by
  constructor
  · intro h
    have h0 := congrFun h 0
    simp only [spinSq_mulVec, Pi.smul_apply, smul_eq_mul] at h0
    linear_combination h0
  · intro h
    ext a
    simp only [spinSq_mulVec, Pi.smul_apply, smul_eq_mul]
    linear_combination h

/-- On states whose amplitudes sum to zero, the squared Hamiltonian is the number
`splitting ^ 2`. -/
theorem doublet_square (K12 K13 K23 : ℝ) {v : Fin 3 → ℂ} (hv : v 0 + v 1 + v 2 = 0) :
    hamiltonian K12 K13 K23 *ᵥ (hamiltonian K12 K13 K23 *ᵥ v) =
      ((splitting K12 K13 K23 : ℂ) ^ 2) • v := by
  have hD : (splitting K12 K13 K23 : ℂ) ^ 2 =
      (((K12 : ℂ) - K13) ^ 2 + ((K12 : ℂ) - K23) ^ 2 + ((K13 : ℂ) - K23) ^ 2) / 2 := by
    rw [← Complex.ofReal_pow, splitting, Real.sq_sqrt (by positivity)]
    push_cast
    ring
  have h2 : v 2 = -v 0 - v 1 := by linear_combination hv
  apply state_ext <;>
    simp only [hamiltonian_mulVec, Pi.smul_apply, smul_eq_mul, hD, h2] <;> ring

/-- The quartet energy is `-(K12 + K13 + K23)`, and the doublet energies are plus and minus
the root of half the sum of squared coupling differences. -/
theorem three_spin_levels (K12 K13 K23 : ℝ) (E : ℂ) :
    (IsLevel K12 K13 K23 (3 / 2) E ↔ E = -((K12 : ℂ) + K13 + K23)) ∧
    (IsLevel K12 K13 K23 (1 / 2) E ↔
      E = splitting K12 K13 K23 ∨ E = -(splitting K12 K13 K23 : ℂ)) := by
  refine ⟨⟨?_, ?_⟩, ⟨?_, ?_⟩⟩
  · rintro ⟨v, hv, hs, hH⟩
    obtain ⟨ha, hb⟩ := (quartet_iff v).1 hs
    have hv0 : v 0 ≠ 0 := fun h =>
      hv (state_ext h (ha.symm.trans h) (hb.symm.trans (ha.symm.trans h)))
    have h := congrFun hH 0
    simp only [hamiltonian_mulVec, Pi.smul_apply, smul_eq_mul] at h
    apply mul_right_cancel₀ hv0
    linear_combination -h + K12 * ha + K13 * (ha + hb)
  · intro hE
    refine ⟨fun _ => 1, fun h => one_ne_zero (congrFun h 0),
      (quartet_iff _).2 ⟨rfl, rfl⟩, ?_⟩
    apply state_ext <;>
      simp only [hamiltonian_mulVec, Pi.smul_apply, smul_eq_mul, hE] <;> ring
  · rintro ⟨v, hv, hs, hH⟩
    have h := doublet_square K12 K13 K23 ((doublet_iff v).1 hs)
    rw [hH, Matrix.mulVec_smul, hH, smul_smul] at h
    have h' : E * E = (splitting K12 K13 K23 : ℂ) ^ 2 := smul_left_injective ℂ hv h
    exact sq_eq_sq_iff_eq_or_eq_neg.1 (by linear_combination h')
  · intro h
    have hE : E ^ 2 = (splitting K12 K13 K23 : ℂ) ^ 2 := sq_eq_sq_iff_eq_or_eq_neg.2 h
    -- `(H + E) w` is an eigenvector for every doublet `w` that it does not annihilate
    have key : ∀ w : Fin 3 → ℂ, w 0 + w 1 + w 2 = 0 →
        hamiltonian K12 K13 K23 *ᵥ w + E • w ≠ 0 → IsLevel K12 K13 K23 (1 / 2) E := by
      intro w hw hne
      refine ⟨_, hne, (doublet_iff _).2 ?_, ?_⟩
      · simp only [Pi.add_apply, Pi.smul_apply, smul_eq_mul, hamiltonian_mulVec]
        linear_combination (E - (K12 + K13 + K23)) * hw
      · rw [Matrix.mulVec_add, Matrix.mulVec_smul, doublet_square K12 K13 K23 hw, ← hE]
        module
    by_cases h1 : hamiltonian K12 K13 K23 *ᵥ (![1, -1, 0] : Fin 3 → ℂ) +
        E • (![1, -1, 0] : Fin 3 → ℂ) = 0
    · by_cases h2 : hamiltonian K12 K13 K23 *ᵥ (![0, 1, -1] : Fin 3 → ℂ) +
          E • (![0, 1, -1] : Fin 3 → ℂ) = 0
      · -- both annihilated: the energy is zero and every doublet is an eigenvector
        have a := congrFun h1 0
        have b := congrFun h2 2
        simp only [Pi.add_apply, Pi.smul_apply, smul_eq_mul, hamiltonian_mulVec,
          Pi.zero_apply, Matrix.cons_val] at a b
        have hE0 : E = 0 := by linear_combination (a - b) / 2
        rw [hE0, zero_smul, add_zero] at h1
        refine ⟨![1, -1, 0], fun h => by simpa using congrFun h 0,
          (doublet_iff _).2 (by simp), ?_⟩
        rw [hE0, zero_smul]
        exact h1
      · exact key _ (by simp) h2
    · exact key _ (by simp) h1

/-- The splitting parameter vanishes exactly when all three couplings are equal. -/
theorem splitting_eq_zero_iff (K12 K13 K23 : ℝ) :
    splitting K12 K13 K23 = 0 ↔ K12 = K13 ∧ K13 = K23 := by
  constructor
  · intro h
    have h0 := (Real.sqrt_eq_zero (by positivity)).1 h
    have p := sq_nonneg (K12 - K13)
    have q := sq_nonneg (K12 - K23)
    have r := sq_nonneg (K13 - K23)
    have h1 : (K12 - K13) ^ 2 = 0 := by linarith
    have h2 : (K13 - K23) ^ 2 = 0 := by linarith
    exact ⟨sub_eq_zero.1 ((pow_eq_zero_iff two_ne_zero).1 h1),
      sub_eq_zero.1 ((pow_eq_zero_iff two_ne_zero).1 h2)⟩
  · rintro ⟨rfl, rfl⟩
    simp [splitting]

end

end ThreeSpinExchange
```

```lean
#print axioms ThreeSpinExchange.spinSq_commute
-- 'ThreeSpinExchange.spinSq_commute' depends on axioms: [propext, Classical.choice, Quot.sound]
#print axioms ThreeSpinExchange.three_spin_levels
-- 'ThreeSpinExchange.three_spin_levels' depends on axioms: [propext, Classical.choice, Quot.sound]
#print axioms ThreeSpinExchange.splitting_eq_zero_iff
-- 'ThreeSpinExchange.splitting_eq_zero_iff' depends on axioms: [propext, Classical.choice, Quot.sound]
```

### How the proof follows the calculation

`hamiltonian_mulVec` and `spinSq_mulVec` establish the component formulas above. `spinSq_commute` turns the matrix identity into equality on every vector, and `ring` compares the amplitudes, with `state_ext` reducing equality of states to three equations.

`quartet_iff` and `doublet_iff` are the two amplitude conditions, obtained by `linear_combination` from the components of the $S^2$ equation. `doublet_square` proves $H^2=\Delta^2$ by direct expansion instead of by cyclic permutations: it substitutes $v_2=-v_0-v_1$ and lets `ring` finish. The square root is removed by `Real.sq_sqrt`, since the sum of squares is nonnegative.

The main theorem has four parts:

- A quartet eigenvector has $v_0\neq0$, so component 0 of the energy equation can be divided by $v_0$ to give $E=-K$.
- The constant vector 1 shows that this energy occurs.
- For a doublet eigenvector, applying $H$ twice gives $E^2v=\Delta^2v$, and since $v\neq0$, $E=\pm\Delta$.
- For the converse, `key` packages the argument that a nonzero $(H+E)w$ is a doublet eigenvector. The two `by_cases` steps try $(1,-1,0)$ and then $(0,1,-1)$; if both fail, subtracting the two component equations gives $E=0$, and $(1,-1,0)$ serves as the eigenvector.

Finally, `splitting_eq_zero_iff` uses the fact that a sum of squares vanishes only when each square does.
